import Mathlib

/-!
# Buoyant flow in a horizontal melt layer with and without a magnetic field

A horizontal layer of electrically conducting melt lies between rigid walls and has a uniform temperature gradient G along the horizontal x axis. The flow along x is steady, with zero net volume flux and zero net transverse current. Density varies with temperature in the buoyancy term alone, and the induced magnetic field is neglected. Height z is measured upwards from mid-depth.

Hs is the full depth of the layer and nus the kinematic viscosity. b = gβG is the product of gravitational acceleration g, thermal expansion coefficient β and temperature gradient G. Has = B·Hs·√(σ/(ρ·nus)) is the Hartmann number for a vertical magnetic field B, with σ the electrical conductivity and ρ the density of the melt.
-/

open Real

namespace BuoyantFlowInAHorizontalMelt

/-- Without a magnetic field, the cubic velocity profile vanishes at the upper wall, z = Hs/2. -/
theorem no_slip_at_upper_wall_without_field (Hs b nus : ℝ) (hHs : 0 < Hs) (hb : 0 < b) (hnus : 0 < nus) :
    b / (6 * nus) * ((Hs / 2) ^ 3 - Hs / 2 * Hs ^ 2 / 4) = 0 := by
  ring

/-- Without a magnetic field, the cubic velocity profile has the value b·Hs³/(72√3·nus) at z = −Hs/(2√3). -/
theorem velocity_below_mid_depth_without_field (Hs b nus : ℝ) (hHs : 0 < Hs) (hb : 0 < b) (hnus : 0 < nus) :
    b / (6 * nus) * (((-Hs) / (2 * √3)) ^ 3 - (-Hs) / (2 * √3) * Hs ^ 2 / 4) = b * Hs ^ 3 / (72 * √3 * nus) := by
  field_simp
  rw [Real.sq_sqrt (by positivity)]
  ring

/-- With a vertical magnetic field, the velocity profile made up of a linear and a hyperbolic sine term vanishes at the upper wall, z = Hs/2. -/
theorem no_slip_at_upper_wall_with_field (Hs b nus Has : ℝ) (hHs : 0 < Hs) (hb : 0 < b) (hnus : 0 < nus) (hHas : 0 < Has) :
    (-b) * Hs ^ 2 / (nus * Has ^ 2) * (Hs / 2 - Hs / 2 * sinh (Has * (Hs / 2) / Hs) / sinh (Has / 2)) = 0 := by
  field_simp
  ring

end BuoyantFlowInAHorizontalMelt
